import Mathlib

/-!
# Energy of an adhesive sphere–wall contact under an outward load

An elastic sphere of radius R adheres to a flat wall over a disc of radius a, with JKR adhesion. W is the work of adhesion per unit area, Es the combined elastic modulus, 1/Es = (1 − ν₁²)/E₁ + (1 − ν₂²)/E₂, and F the load pulling the sphere outward.

With δ the approach of the two bodies, positive for indentation, the total energy is taken as Es·(aδ² − 2a³δ/(3R) + a⁵/(5R²)) − πa²W + Fδ. Vr is its value at δ = a²/(3R) − F/(2·Es·a), the approach that minimises it at fixed a and F.

With q = 4·Es·a³/(3R), the stationary points of Vr in a at fixed F are the positive roots of q² + (2F − 6πWR)q + F².
-/

open Real

namespace EnergyOfAnAdhesiveSphereWall

/-- At the approach δ = a²/(3R) − F/(2·Es·a), the total energy equals 4·Es·a⁵/(45R²) + Fa²/(3R) − πWa² − F²/(4·Es·a). -/
theorem total_energy_at_minimising_approach (a Es W R F Vr : ℝ) (ha : 0 < a) (hEs : 0 < Es) (hW : 0 < W) (hR : 0 < R) (hF : 0 < F)
    (eVr : Vr = Es * (a * (a ^ 2 / (3 * R) - F / (2 * Es * a)) ^ 2 - 2 * a ^ 3 * (a ^ 2 / (3 * R) - F / (2 * Es * a)) / (3 * R) + a ^ 5 / (5 * R ^ 2)) - π * a ^ 2 * W + F * (a ^ 2 / (3 * R) - F / (2 * Es * a))) :
    Vr = 4 * Es * a ^ 5 / (45 * R ^ 2) + F * a ^ 2 / (3 * R) - π * W * a ^ 2 - F ^ 2 / (4 * Es * a) := by
  subst eVr
  field_simp
  ring

/-- One quarter of the discriminant of the quadratic in q for the stationary contact radii, (F − 3πWR)² − F², factors as 3πWR(3πWR − 2F). -/
theorem quarter_discriminant_of_stationary_point_quadratic (W R F : ℝ) (hW : 0 < W) (hR : 0 < R) (hF : 0 < F) :
    (F - 3 * π * W * R) ^ 2 - F ^ 2 = 3 * π * W * R * (3 * π * W * R - 2 * F) := by
  ring

end EnergyOfAnAdhesiveSphereWall
